import Mathlib

/-!
# Iron activity of pyrrhotite from composition and sulfur pressure

Single-phase pyrrhotite FeS_y is in equilibrium with an ideal gas at constant temperature and total pressure. Let x = ½ ln(p/p°), with p the S₂ partial pressure and p° = 1 bar. By the Gibbs–Duhem relation, the logarithm of the iron activity a changes by −∫y dx. For five readings X1,…,X5 of x and Y1,…,Y5 of y, the trapezoid estimate of ln(a₅/a₁) is −½ Σ (Yᵢ + Yᵢ₊₁)(Xᵢ₊₁ − Xᵢ).

The vacancy model assumes a full sulfur lattice with one iron site per sulfur atom. A fraction d = 1 − 1/yy of these sites is randomly vacant, where yy is the sulfur-to-iron ratio y. Om is the mean-field interaction parameter, the coefficient of d² in the Gibbs energy per mole of sulfur divided by RT. The model gives the isotherm x = Aa + ln d + Om·d(2 − d) and ln a = C − ln(d/(1 − d)) − 2·Om·d, with constants Aa and C.
-/

open Real

namespace IronActivityOfPyrrhotiteFromComposition

/-- The derivative of the trapezoid estimate of ln(a₅/a₁) with respect to the first reading X1 of ½ ln(p/p°) is (Y1 + Y2)/2. -/
theorem trapezoid_estimate_deriv_first_log_pressure (X1 X2 X3 X4 X5 Y1 Y2 Y3 Y4 Y5 : ℝ) :
    deriv (fun X1 ↦ (-((Y1 + Y2) * (X2 - X1) + (Y2 + Y3) * (X3 - X2) + (Y3 + Y4) * (X4 - X3) + (Y4 + Y5) * (X5 - X4))) / 2) X1 = (Y1 + Y2) / 2 := by
  have hder : HasDerivAt (fun X1 ↦ (-((Y1 + Y2) * (X2 - X1) + (Y2 + Y3) * (X3 - X2) + (Y3 + Y4) * (X4 - X3) + (Y4 + Y5) * (X5 - X4))) / 2) _ X1 :=
    ((((((hasDerivAt_id' _).const_sub X2).const_mul (Y1 + Y2)).add_const ((Y2 + Y3) * (X3 - X2))).add_const ((Y3 + Y4) * (X4 - X3))).add_const ((Y4 + Y5) * (X5 - X4))).fun_neg.div_const 2
  rw [hder.deriv]
  ring

/-- The derivative of the trapezoid estimate of ln(a₅/a₁) with respect to the middle reading X3 of ½ ln(p/p°) is (Y4 − Y2)/2. -/
theorem trapezoid_estimate_deriv_middle_log_pressure (X1 X2 X3 X4 X5 Y1 Y2 Y3 Y4 Y5 : ℝ) :
    deriv (fun X3 ↦ (-((Y1 + Y2) * (X2 - X1) + (Y2 + Y3) * (X3 - X2) + (Y3 + Y4) * (X4 - X3) + (Y4 + Y5) * (X5 - X4))) / 2) X3 = (Y4 - Y2) / 2 := by
  have hder : HasDerivAt (fun X3 ↦ (-((Y1 + Y2) * (X2 - X1) + (Y2 + Y3) * (X3 - X2) + (Y3 + Y4) * (X4 - X3) + (Y4 + Y5) * (X5 - X4))) / 2) _ X3 :=
    ((((((hasDerivAt_id' _).sub_const X2).const_mul (Y2 + Y3)).const_add ((Y1 + Y2) * (X2 - X1))).fun_add (((hasDerivAt_id' _).const_sub X4).const_mul (Y3 + Y4))).add_const ((Y4 + Y5) * (X5 - X4))).fun_neg.div_const 2
  rw [hder.deriv]
  ring

/-- The derivative of the trapezoid estimate of ln(a₅/a₁) with respect to the last reading X5 of ½ ln(p/p°) is −(Y4 + Y5)/2. -/
theorem trapezoid_estimate_deriv_last_log_pressure (X1 X2 X3 X4 X5 Y1 Y2 Y3 Y4 Y5 : ℝ) :
    deriv (fun X5 ↦ (-((Y1 + Y2) * (X2 - X1) + (Y2 + Y3) * (X3 - X2) + (Y3 + Y4) * (X4 - X3) + (Y4 + Y5) * (X5 - X4))) / 2) X5 = (-(Y4 + Y5)) / 2 := by
  have hder : HasDerivAt (fun X5 ↦ (-((Y1 + Y2) * (X2 - X1) + (Y2 + Y3) * (X3 - X2) + (Y3 + Y4) * (X4 - X3) + (Y4 + Y5) * (X5 - X4))) / 2) _ X5 :=
    ((((hasDerivAt_id' _).sub_const X4).const_mul (Y4 + Y5)).const_add ((Y1 + Y2) * (X2 - X1) + (Y2 + Y3) * (X3 - X2) + (Y3 + Y4) * (X4 - X3))).fun_neg.div_const 2
  rw [hder.deriv]
  ring

/-- For a positive sulfur-to-iron ratio yy and vacancy fraction d = 1 − 1/yy, the factor d(2 − d) that multiplies Om in the isotherm equals 1 − 1/yy². -/
theorem isotherm_interaction_factor_in_terms_of_composition (yy : ℝ) (hyy : 0 < yy) :
    (1 - 1 / yy) * (2 - (1 - 1 / yy)) = 1 - 1 / yy ^ 2 := by
  ring

/-- For d > 0 and Om > 0, the derivative of the model isotherm x with respect to the vacancy fraction d is 1/d + 2·Om·(1 − d). -/
theorem isotherm_deriv_vacancy_fraction (d Om Aa : ℝ) (hd : 0 < d) (hOm : 0 < Om) :
    deriv (fun d ↦ Aa + log d + Om * d * (2 - d)) d = 1 / d + 2 * Om * (1 - d) := by
  have hder : HasDerivAt (fun d ↦ Aa + log d + Om * d * (2 - d)) _ d :=
    (((hasDerivAt_id' _).log (by positivity)).const_add Aa).fun_add (((hasDerivAt_id' _).const_mul Om).fun_mul ((hasDerivAt_id' _).const_sub 2))
  rw [hder.deriv]
  ring

/-- For d > 0, d ≠ 1 and Om > 0, the derivative of the model's ln a − C with respect to d equals minus the derivative of the isotherm x with respect to d, divided by 1 − d. This is the Gibbs–Duhem relation with y = 1/(1 − d). -/
theorem vacancy_model_satisfies_gibbs_duhem (d Om Aa : ℝ) (hd : 0 < d) (hOm : 0 < Om) (hne : 1 - d ≠ 0) :
    deriv (fun d ↦ (-log (d / (1 - d))) - 2 * Om * d) d = (-deriv (fun d ↦ Aa + log d + Om * d * (2 - d)) d) / (1 - d) := by
  have hder1 : HasDerivAt (fun d ↦ (-log (d / (1 - d))) - 2 * Om * d) _ d :=
    (((hasDerivAt_id' _).fun_div ((hasDerivAt_id' _).const_sub 1) hne).log (by positivity)).fun_neg.fun_sub ((hasDerivAt_id' _).const_mul (2 * Om))
  have hder2 : HasDerivAt (fun d ↦ Aa + log d + Om * d * (2 - d)) _ d :=
    (((hasDerivAt_id' _).log (by positivity)).const_add Aa).fun_add (((hasDerivAt_id' _).const_mul Om).fun_mul ((hasDerivAt_id' _).const_sub 2))
  rw [hder1.deriv, hder2.deriv]
  field_simp
  ring

end IronActivityOfPyrrhotiteFromComposition
